import Mathlib

/-!
# Edge slope and root height of the stationary groove profile in a thin film

A film of mean thickness H0 on a substrate is crossed by immobile, parallel grain boundaries, perpendicular to the substrate and spaced L0 apart. Each boundary cuts a groove into the free surface, which leaves the groove root with a slope of magnitude m0. Slopes are small, the surface energy is isotropic, and atoms move only by curvature-driven surface diffusion, so the film volume is conserved. The position x runs across one grain from its centre, with the boundaries at x = ±L0/2. With no flux at the boundaries, a stationary surface has constant curvature, and its height above the substrate is

z(x) = H0 + m0·(L0/12 − x²/L0).

The theorems take this profile as given and evaluate its slope dz/dx and its height at the boundary x = L0/2. L0, m0 and H0 are positive.
-/

open Real

namespace EdgeSlopeAndRootHeightOf

/-- At the grain boundary x = L0/2, the stationary profile has slope dz/dx = −m0. -/
theorem stationary_profile_slope_at_boundary (L0 m0 H0 : ℝ) (hL0 : 0 < L0) (hm0 : 0 < m0) (hH0 : 0 < H0) :
    deriv (fun x ↦ H0 + m0 * (L0 / 12 - x ^ 2 / L0)) (L0 / 2) = -m0 := by
  have hder : HasDerivAt (fun x ↦ H0 + m0 * (L0 / 12 - x ^ 2 / L0)) _ (L0 / 2) :=
    (((((hasDerivAt_id' _).fun_pow 2).div_const L0).const_sub (L0 / 12)).const_mul m0).const_add H0
  rw [hder.deriv]
  field_simp
  ring

/-- At the groove root x = L0/2, the stationary profile has height H0 − m0·L0/6, that is, it lies m0·L0/6 below the mean film thickness H0. -/
theorem stationary_profile_height_at_groove_root (L0 m0 H0 : ℝ) (hL0 : 0 < L0) (hm0 : 0 < m0) (hH0 : 0 < H0) :
    H0 + m0 * (L0 / 12 - (L0 / 2) ^ 2 / L0) = H0 - m0 * L0 / 6 := by
  field_simp
  ring

end EdgeSlopeAndRootHeightOf
